import Mathlib

/-!
# Escaping metal and ionised flux fraction in sputtering

Atoms sputtered from a metal target either leave the region next to it as neutrals or are ionised there. Each ion then returns to the target or escapes; neutrals do not return. The symbols are:

a: fraction of the sputtered atoms that is ionised
b: fraction of these ions that returns to the target
f: ionised fraction of the escaping metal flux
q: returned ions per sputtered atom, q = a·b
Y: mean number of atoms ejected by one returning metal ion

Counting particles gives f = a(1 − b)/(1 − ab) and the escaping fraction of the sputtered atoms, 1 − ab. Expressed through b and f, the latter is (1 − b)/(1 − b + bf). For Y, atoms ejected by returning ions are followed through successive generations with the same a and b, where Yq < 1.
-/

open Real

namespace EscapingMetalAndIonisedFluxFraction

/-- If the ionised flux fraction a(1 − b)/(1 − ab) is inserted for f in (1 − b)/(1 − b + bf), the result is the escaping fraction 1 − ab. -/
theorem escaping_fraction_from_ionised_flux_fraction (a b : ℝ) (ha : 0 < a) (hb : 0 < b) (hne : 1 - b + b * (a * (1 - b) / (1 - a * b)) ≠ 0)
    (hne1 : 1 - a * b ≠ 0) :
    (1 - b) / (1 - b + b * (a * (1 - b) / (1 - a * b))) = 1 - a * b := by
  grind

/-- The derivative of the escaping fraction with respect to the ionised flux fraction f, at fixed return fraction b, is −b(1 − b)/(1 − b + bf)². -/
theorem deriv_escaping_fraction_wrt_flux_fraction (b f : ℝ) (hb : 0 < b) (hf : 0 < f) (hne : 1 - b + b * f ≠ 0)
    (hne1 : (1 - b + b * f) ^ 2 ≠ 0) :
    deriv (fun f ↦ (1 - b) / (1 - b + b * f)) f = (-b) * (1 - b) / (1 - b + b * f) ^ 2 := by
  have hder : HasDerivAt (fun f ↦ (1 - b) / (1 - b + b * f)) _ f :=
    (hasDerivAt_const _ (1 - b)).fun_div (((hasDerivAt_id' _).const_mul b).const_add (1 - b)) hne
  rw [hder.deriv]
  ring

/-- The number of escaping ions per sputtered atom, f(1 − b)/(1 − b + bf), has a derivative with respect to f at fixed b that equals the square of the escaping fraction. -/
theorem deriv_escaping_ions_eq_escaping_fraction_sq (b f : ℝ) (hb : 0 < b) (hf : 0 < f) (hne : 1 - b + b * f ≠ 0) :
    deriv (fun f ↦ f * (1 - b) / (1 - b + b * f)) f = ((1 - b) / (1 - b + b * f)) ^ 2 := by
  have hder : HasDerivAt (fun f ↦ f * (1 - b) / (1 - b + b * f)) _ f :=
    ((hasDerivAt_id' _).mul_const (1 - b)).fun_div (((hasDerivAt_id' _).const_mul b).const_add (1 - b)) hne
  rw [hder.deriv]
  field_simp
  ring

/-- The derivative of the escaping fraction with respect to the return fraction b, at fixed ionised flux fraction f, is −f/(1 − b + bf)². -/
theorem deriv_escaping_fraction_wrt_return_fraction (b f : ℝ) (hb : 0 < b) (hf : 0 < f) (hne : 1 - b + b * f ≠ 0)
    (hne1 : (1 - b + b * f) ^ 2 ≠ 0) :
    deriv (fun b ↦ (1 - b) / (1 - b + b * f)) b = (-f) / (1 - b + b * f) ^ 2 := by
  have hder : HasDerivAt (fun b ↦ (1 - b) / (1 - b + b * f)) _ b :=
    ((hasDerivAt_id' _).const_sub 1).fun_div (((hasDerivAt_id' _).const_sub 1).fun_add ((hasDerivAt_id' _).mul_const f)) hne
  rw [hder.deriv]
  ring

/-- The derivative of the ionised flux fraction a(1 − b)/(1 − ab) with respect to the ionised fraction a of the sputtered atoms, at fixed return fraction b, is (1 − b)/(1 − ab)². -/
theorem deriv_flux_fraction_wrt_ionisation (a b : ℝ) (ha : 0 < a) (hb : 0 < b) (hne : 1 - a * b ≠ 0) (hne1 : (1 - a * b) ^ 2 ≠ 0) :
    deriv (fun a ↦ a * (1 - b) / (1 - a * b)) a = (1 - b) / (1 - a * b) ^ 2 := by
  have hder : HasDerivAt (fun a ↦ a * (1 - b) / (1 - a * b)) _ a :=
    ((hasDerivAt_id' _).mul_const (1 - b)).fun_div (((hasDerivAt_id' _).mul_const b).const_sub 1) hne
  rw [hder.deriv]
  ring

/-- The ionised fraction of the sputtered atoms that belongs to a given flux fraction f is f/(1 − b + bf). Its derivative with respect to the return fraction b, at fixed f, is f(1 − f)/(1 − b + bf)². -/
theorem deriv_required_ionisation_wrt_return_fraction (b f : ℝ) (hb : 0 < b) (hf : 0 < f) (hne : 1 - b + b * f ≠ 0)
    (hne1 : (1 - b + b * f) ^ 2 ≠ 0) :
    deriv (fun b ↦ f / (1 - b + b * f)) b = f * (1 - f) / (1 - b + b * f) ^ 2 := by
  have hder : HasDerivAt (fun b ↦ f / (1 - b + b * f)) _ b :=
    (hasDerivAt_const _ f).fun_div (((hasDerivAt_id' _).const_sub 1).fun_add ((hasDerivAt_id' _).mul_const f)) hne
  rw [hder.deriv]
  ring

/-- The number of escaping metal particles per atom ejected by gas ions is (1 − q)/(1 − Yq). Its derivative with respect to q, at fixed Y, is (Y − 1)/(1 − Yq)². -/
theorem deriv_escaping_yield_wrt_ion_return (q Y : ℝ) (hq : 0 < q) (hY : 0 < Y) (hne : 1 - Y * q ≠ 0) (hne1 : (1 - Y * q) ^ 2 ≠ 0) :
    deriv (fun q ↦ (1 - q) / (1 - Y * q)) q = (Y - 1) / (1 - Y * q) ^ 2 := by
  have hder : HasDerivAt (fun q ↦ (1 - q) / (1 - Y * q)) _ q :=
    ((hasDerivAt_id' _).const_sub 1).fun_div (((hasDerivAt_id' _).const_mul Y).const_sub 1) hne
  rw [hder.deriv]
  ring

end EscapingMetalAndIonisedFluxFraction
